import Mathlib

/-!
# Atom losses from a III-V compound in an effusion cell

A solid compound AB is in equilibrium with an ideal vapour of A atoms and B₂ molecules, which escapes through a thin, small orifice into vacuum. The pressures of A and B₂, divided by the standard pressure, are x and y. At fixed temperature the equilibrium with the solid, whose Gibbs energy is taken to depend on temperature alone, fixes the product q = x√y. The masses of an A atom and a B₂ molecule are mA and mB, and rr = √(mA/mB).

Where solid AB, pure liquid A and vapour coexist (the three-phase line), the pressures follow ln x = c1 − d1/t and ln y = c2 − d2/t, with t the absolute temperature and c1, d1, c2, d2 constants.
-/

open Real

namespace AtomLossesFromAIiiV

/-- At fixed temperature, the loss of A atoms minus the loss of B atoms, up to a positive common factor, is x/√mA − 2q²/(x²√mB). Its derivative with respect to the A pressure x is 1/√mA + 4q²/(x³√mB). -/
theorem deriv_atom_loss_difference_wrt_pressure (q x mA mB : ℝ) (hq : 0 < q) (hx : 0 < x) (hmA : 0 < mA) (hmB : 0 < mB) :
    deriv (fun x ↦ x / √mA - 2 * q ^ 2 / (x ^ 2 * √mB)) x = 1 / √mA + 4 * q ^ 2 / (x ^ 3 * √mB) := by
  have hder : HasDerivAt (fun x ↦ x / √mA - 2 * q ^ 2 / (x ^ 2 * √mB)) _ x :=
    ((hasDerivAt_id' _).div_const (√mA)).fun_sub ((hasDerivAt_const _ (2 * q ^ 2)).fun_div (((hasDerivAt_id' _).fun_pow 2).mul_const (√mB)) (by positivity))
  rw [hder.deriv]
  field_simp
  ring

/-- Along the three-phase line, the logarithm of the ratio of B atoms to A atoms leaving the cell has the temperature derivative (d2 − d1)/t². -/
theorem deriv_log_atom_loss_ratio_wrt_temperature (rr c1 d1 c2 d2 t : ℝ) (hrr : 0 < rr) (hc1 : 0 < c1) (hd1 : 0 < d1) (hc2 : 0 < c2)
    (hd2 : 0 < d2) (ht : 0 < t) :
    deriv (fun t ↦ log (2 * rr * exp (c2 - d2 / t) / exp (c1 - d1 / t))) t = (d2 - d1) / t ^ 2 := by
  have hder : HasDerivAt (fun t ↦ log (2 * rr * exp (c2 - d2 / t) / exp (c1 - d1 / t))) _ t :=
    (((((hasDerivAt_const _ d2).fun_div (hasDerivAt_id' _) (by positivity)).const_sub c2).exp.const_mul (2 * rr)).fun_div (((hasDerivAt_const _ d1).fun_div (hasDerivAt_id' _) (by positivity)).const_sub c1).exp (by positivity)).log (by positivity)
  rw [hder.deriv]
  field_simp
  ring

end AtomLossesFromAIiiV
